import Mathlib

/-!
# Accumulating static expansion: deficit factor of two cycles and virial shift of the pressure

A small vessel of volume w is repeatedly filled with gas to pressure p₀ and opened to a closed, initially evacuated vessel of volume W. Both are at temperature T, and the amount of gas is conserved in each expansion. For an ideal gas, each cycle multiplies the deficit p₀ − p, with p the pressure after equalisation, by q = W/(w + W). After n cycles the pressure is p₀z, where z = 1 − qⁿ.

For a model gas with p = RTρ(1 + Bρ), where ρ is the molar density, R the gas constant and B the second virial coefficient, let ρ₀ be the filling density and g = Bρ₀. After n cycles the density is ρ₀z, so the pressure is (1 + gz)/(1 + g) times the ideal value p₀z. The theorems take w, W, g and z positive; positive g means B > 0.
-/

open Real

namespace AccumulatingStaticExpansionDeficitFactorOf

/-- For positive volumes w and W, the deficit factor of two ideal-gas cycles, q² = (W/(w + W))², equals W/(W + 2w + w²/W). -/
theorem two_cycle_deficit_factor (w W : ℝ) (hw : 0 < w) (hW : 0 < W) :
    W / (W + 2 * w + w ^ 2 / W) = (W / (w + W)) ^ 2 := by
  field_simp
  ring

/-- For positive g = Bρ₀ and positive z, the relative shift of the model gas's final pressure from the ideal value, (1 + gz)/(1 + g) − 1, equals −g(1 − z)/(1 + g). -/
theorem relative_pressure_shift_for_positive_virial_coefficient (g z : ℝ) (hg : 0 < g) (hz : 0 < z) :
    (1 + g * z) / (1 + g) - 1 = (-g) * (1 - z) / (1 + g) := by
  field_simp
  ring

end AccumulatingStaticExpansionDeficitFactorOf
